import Mathlib

/-!
# Effective capacitance of a resistively shielded load: ramp response and sensitivity

A driver feeds an initially uncharged π network: a near capacitance C₂ to ground, and a resistance R leading to a far capacitance C₁ to ground. At time t during the ramp, the driver voltage is V0·t/T, where V0 is the full swing and T the ramp duration. With tau = RC₁, the far-node voltage v₁ obeys tau·dv₁/dt + v₁ = V0·t/T.

With x = T/tau, the fraction of the swing completed by the far node at the end of the ramp is k(x) = 1 − (1 − exp(−x))/x. The single capacitor that has drawn the same charge by then is C_eff = C₂ + C₁k(x). Matching a uniform RC line's admittance to third order gives C₁ = 5C₂, so C_eff is proportional to 1 + 5k(x). Its logarithmic sensitivity to T at fixed network elements is S = 5x·k′(x)/(1 + 5k(x)), where k′ = dk/dx.
-/

open Real

namespace EffectiveCapacitanceOfAResistivelyShielded

/-- For positive t, T, tau and V0, the far-node voltage v₁(t) = (V0/T)·[t − tau·(1 − exp(−t/tau))] satisfies tau·dv₁/dt + v₁ = V0·t/T. -/
theorem far_node_voltage_satisfies_ramp_equation (t T tau V0 : ℝ) (ht : 0 < t) (hT : 0 < T) (htau : 0 < tau) (hV0 : 0 < V0) :
    tau * deriv (fun t ↦ V0 / T * (t - tau * (1 - exp ((-t) / tau)))) t + V0 / T * (t - tau * (1 - exp ((-t) / tau))) = V0 * t / T := by
  have hder : HasDerivAt (fun t ↦ V0 / T * (t - tau * (1 - exp ((-t) / tau)))) _ t :=
    ((hasDerivAt_id' _).fun_sub ((((hasDerivAt_id' _).fun_neg.div_const tau).exp.const_sub 1).const_mul tau)).const_mul (V0 / T)
  rw [hder.deriv]
  field_simp
  ring

/-- The far-node voltage v₁(t) = (V0/T)·[t − tau·(1 − exp(−t/tau))] is zero at t = 0. -/
theorem far_node_voltage_initially_zero (T tau V0 : ℝ) (hT : 0 < T) (htau : 0 < tau) (hV0 : 0 < V0) :
    V0 / T * (0 - tau * (1 - exp ((-0) / tau))) = 0 := by
  norm_num

/-- For x > 0, the sensitivity S = 5x·k′(x)/(1 + 5k(x)) equals 5·[1 − (1 + x)·exp(−x)]/[6x − 5·(1 − exp(−x))], provided both denominators are nonzero. -/
theorem effective_capacitance_sensitivity_closed_form (x : ℝ) (hx : 0 < x) (hne : 1 + 5 * (1 - (1 - exp (-x)) / x) ≠ 0)
    (hne1 : 6 * x - 5 * (1 - exp (-x)) ≠ 0) :
    5 * x * deriv (fun x ↦ 1 - (1 - exp (-x)) / x) x / (1 + 5 * (1 - (1 - exp (-x)) / x)) = 5 * (1 - (1 + x) * exp (-x)) / (6 * x - 5 * (1 - exp (-x))) := by
  have hder : HasDerivAt (fun x ↦ 1 - (1 - exp (-x)) / x) _ x :=
    (((hasDerivAt_id' _).fun_neg.exp.const_sub 1).fun_div (hasDerivAt_id' _) (by positivity)).const_sub 1
  rw [hder.deriv]
  field_simp
  ring

end EffectiveCapacitanceOfAResistivelyShielded
